import Mathlib

/-!
# Depletion voltage of an electron gas between a field plate and a conducting substrate

A two-dimensional electron gas lies between a long field plate above and a conducting substrate below, both grounded. Insulating layers separate it from each. The gas is treated as a thin sheet whose chemical potential does not depend on its density, the layers are linear dielectrics, and all charges other than the electrons stay fixed. Raising the voltage of the gas empties it.

V is the voltage at which the gas would be empty if the electric field below it kept its zero-voltage value. It equals q nₛ/Cₚ, with the elementary charge q, the sheet density nₛ at zero voltage and the capacitance per area Cₚ between plate and gas. The ratio r = Cₛ/Cₚ compares the capacitance per area Cₛ between gas and substrate with Cₚ. In this model the gas is empty at the voltage V/(1 + r).
-/

open Real

namespace DepletionVoltageOfAnElectronGas

/-- The derivative of the depletion voltage V/(1 + r) with respect to the capacitance ratio r, taken at r = 0, is −V. -/
theorem deriv_depletion_voltage_at_zero_capacitance_ratio (V : ℝ) (hV : 0 < V) :
    deriv (fun r ↦ V / (1 + r)) 0 = -V := by
  have hder : HasDerivAt (fun r ↦ V / (1 + r)) _ 0 :=
    (hasDerivAt_const _ V).fun_div ((hasDerivAt_id' _).const_add 1) (by positivity)
  rw [hder.deriv]
  ring

/-- The depletion voltage V/(1 + r) exceeds its first-order approximation V(1 − r) by exactly V r²/(1 + r). -/
theorem depletion_voltage_sub_first_order_approximation (V r : ℝ) (hV : 0 < V) (hr : 0 < r) :
    V / (1 + r) - V * (1 - r) = V * r ^ 2 / (1 + r) := by
  field_simp
  ring

end DepletionVoltageOfAnElectronGas
